import Mathlib

/-!
# Trap occupancy in a periodically switched GaN transistor

A GaN transistor alternates between on-intervals of length t_on and off-intervals of length t_off. Its buffer holds one species of electron trap. In the on-state filled traps emit at the rate 1/te and none capture. In the off-state empty traps capture at the rate 1/tc and none emit. The times te and tc are positive constants, and switching is instantaneous and leaves the occupancy unchanged. The filled fraction f thus obeys df/dt = −f/te (on) and df/dt = (1 − f)/tc (off).

In the theorems, tt is the time since the latest switching edge and p is the filled fraction at turn-on. The positive numbers aa and bb stand for exp(−t_off/tc) and exp(−t_on/te), so bb·p is the filled fraction at turn-off. The last theorem concerns a variant in which emission continues in the off-state; there p is the instantaneous filled fraction.
-/

open Real

namespace TrapOccupancyInAPeriodicallySwitched

/-- The filled fraction f = p·exp(−tt/te) satisfies the on-state rate equation df/d(tt) = −f/te. -/
theorem on_state_decay_solves_emission_equation (tt te p : ℝ) (htt : 0 < tt) (hte : 0 < te) (hp : 0 < p) :
    deriv (fun tt ↦ p * exp ((-tt) / te)) tt = (-(p * exp ((-tt) / te))) / te := by
  have hder : HasDerivAt (fun tt ↦ p * exp ((-tt) / te)) _ tt :=
    ((hasDerivAt_id' _).fun_neg.div_const te).exp.const_mul p
  rw [hder.deriv]
  ring

/-- The filled fraction f = 1 − (1 − bb·p)·exp(−tt/tc) satisfies the off-state rate equation df/d(tt) = (1 − f)/tc. -/
theorem off_state_filling_solves_capture_equation (tt tc p bb : ℝ) (htt : 0 < tt) (htc : 0 < tc) (hp : 0 < p) (hbb : 0 < bb) :
    deriv (fun tt ↦ 1 - (1 - bb * p) * exp ((-tt) / tc)) tt = (1 - (1 - (1 - bb * p) * exp ((-tt) / tc))) / tc := by
  have hder : HasDerivAt (fun tt ↦ 1 - (1 - bb * p) * exp ((-tt) / tc)) _ tt :=
    (((hasDerivAt_id' _).fun_neg.div_const tc).exp.const_mul (1 - bb * p)).const_sub 1
  rw [hder.deriv]
  ring

/-- The filled fraction at the next turn-on, 1 − (1 − bb·p)·aa, equals 1 − aa + aa·bb·p. -/
theorem one_cycle_map_is_affine (p aa bb : ℝ) (hp : 0 < p) (haa : 0 < aa) (hbb : 0 < bb) :
    1 - (1 - bb * p) * aa = 1 - aa + aa * bb * p := by
  ring

/-- Provided aa·bb ≠ 1, the turn-on occupancy (1 − aa)/(1 − aa·bb) is left unchanged by the one-cycle map p ↦ 1 − (1 − bb·p)·aa. -/
theorem periodic_occupancy_is_fixed_point_of_cycle_map (aa bb : ℝ) (haa : 0 < aa) (hbb : 0 < bb) (hne : 1 - aa * bb ≠ 0) :
    1 - (1 - bb * (1 - aa) / (1 - aa * bb)) * aa = (1 - aa) / (1 - aa * bb) := by
  grind

/-- When capture and emission act together, the net filling rate (1 − p)/tc − p/te equals the difference te/(tc + te) − p multiplied by the total rate 1/tc + 1/te. -/
theorem simultaneous_capture_and_emission_in_relaxation_form (tc te p : ℝ) (htc : 0 < tc) (hte : 0 < te) (hp : 0 < p) :
    (1 - p) / tc - p / te = (te / (tc + te) - p) * (1 / tc + 1 / te) := by
  field_simp
  ring

end TrapOccupancyInAPeriodicallySwitched
